import Mathlib

/-!
# Two coupled quantum dots: occupation variance and the second-order detuning term

Two identical quantum dots with one orbital each, coupled by hopping ts > 0, are in equilibrium with a reservoir at chemical potential μ and inverse temperature b = 1/(k_B T) > 0. The noninteracting reference Hamiltonian, with a uniform shift w, has bonding and antibonding levels w − ts and w + ts. With z = exp(b(μ − w)) > 0, their Fermi occupations are fb = z·exp(b·ts)/(1 + z·exp(b·ts)) and fa = z·exp(−b·ts)/(1 + z·exp(−b·ts)). The variances of these occupation numbers are vb = fb(1 − fb) and va = fa(1 − fa), and vs = vb + va. A detuning Ds·(n₁ − n₂), where nᵢ counts the electrons on dot i and Ds > 0, is treated as a perturbation. Its second-order contribution to the grand potential is taken from the Matsubara formula; Det denotes the closed form −Ds²(fb − fa)/ts.
-/

open Real

namespace TwoCoupledQuantumDotsOccupationVariance

/-- At fixed b and ts, z times the derivative with respect to z of the occupation per dot and spin, (fb + fa)/2, equals vs/2, half the sum of the bonding and antibonding occupation variances. -/
theorem z_mul_deriv_mean_occupation_eq_half_variance_sum (b ts z fa va fb vb vs : ℝ) (hb : 0 < b) (hts : 0 < ts) (hz : 0 < z)
    (efa : fa = z * exp ((-b) * ts) / (1 + z * exp ((-b) * ts))) (eva : va = fa * (1 - fa))
    (efb : fb = z * exp (b * ts) / (1 + z * exp (b * ts))) (evb : vb = fb * (1 - fb))
    (evs : vs = vb + va) :
    z * deriv (fun z ↦ (z * exp (b * ts) / (1 + z * exp (b * ts)) + z * exp ((-b) * ts) / (1 + z * exp ((-b) * ts))) / 2) z = vs / 2 := by
  subst evs evb efb eva efa
  have hder : HasDerivAt (fun z ↦ (z * exp (b * ts) / (1 + z * exp (b * ts)) + z * exp ((-b) * ts) / (1 + z * exp ((-b) * ts))) / 2) _ z :=
    ((((hasDerivAt_id' _).mul_const (exp (b * ts))).fun_div (((hasDerivAt_id' _).mul_const (exp (b * ts))).const_add 1) (by positivity)).fun_add (((hasDerivAt_id' _).mul_const (exp ((-b) * ts))).fun_div (((hasDerivAt_id' _).mul_const (exp ((-b) * ts))).const_add 1) (by positivity))).div_const 2
  rw [hder.deriv]
  field_simp

/-- The second-order detuning term 2·Ds²·[fb(1 − fa) − fa(1 − fb)]/(−2·ts), which sums the bonding-to-antibonding transition and its reverse over both spins, equals Det = −Ds²(fb − fa)/ts. -/
theorem second_order_detuning_term_eq_closed_form (b ts z Ds fa fb Det : ℝ) (hb : 0 < b) (hts : 0 < ts) (hz : 0 < z) (hDs : 0 < Ds)
    (hne : (-2) * ts ≠ 0) (efa : fa = z * exp ((-b) * ts) / (1 + z * exp ((-b) * ts)))
    (efb : fb = z * exp (b * ts) / (1 + z * exp (b * ts)))
    (eDet : Det = (-Ds ^ 2) * (fb - fa) / ts) :
    2 * Ds ^ 2 * (fb * (1 - fa) - fa * (1 - fb)) / ((-2) * ts) = Det := by
  subst eDet efb efa
  ring

end TwoCoupledQuantumDotsOccupationVariance
